import Mathlib

/-!
# Lagrange inversion of the level shift and a renormalisation term of the Holstein polaron

A weak perturbation moves an isolated, non-degenerate level E₀ to an energy E obeying E = E₀ + f(E), where f is the level-shift function. Lagrange inversion gives E − E₀ as the sum over m ≥ 1 of (1/m!) dᵐ⁻¹(fᵐ)/dEᵐ⁻¹ at E₀; those with m ≥ 2 are the renormalisation terms. Here z = E − E₀, and p0, p1, p2 stand for f, df/dE, d²f/dE² at E₀.

In the Holstein polaron, one electron on a long ring with hopping energy t couples with strength g to an oscillator on each site, of energy quantum Ws = ħω > 0. At the band bottom, the m = 2 term contributes (Ws + 2t)/a₁⁴ to the coefficient of g⁴ in the energy, where a₁ = √(Ws(Ws + 4t)). The zeros in the second theorem are the value t = 0.
-/

open Real

namespace LagrangeInversionOfTheLevelShift

/-- For the quadratic Taylor polynomial p0 + p1·z + p2·z²/2 of the level-shift function, half the z-derivative of its square at z = 0, which is the m = 2 Lagrange term, equals p0·p1. -/
theorem second_lagrange_term_eq_shift_times_slope (p0 p1 p2 : ℝ) :
    deriv (fun z ↦ (p0 + p1 * z + p2 * z ^ 2 / 2) ^ 2) 0 / 2 = p0 * p1 := by
  have hder : HasDerivAt (fun z ↦ (p0 + p1 * z + p2 * z ^ 2 / 2) ^ 2) _ 0 :=
    ((((hasDerivAt_id' _).const_mul p1).const_add p0).fun_add ((((hasDerivAt_id' _).fun_pow 2).const_mul p2).div_const 2)).fun_pow 2
  rw [hder.deriv]
  ring

/-- At hopping energy t = 0, with Ws > 0 and a₁⁴ ≠ 0, the fourth-order renormalisation coefficient (Ws + 2t)/a₁⁴ equals 1/Ws³. -/
theorem polaron_renormalisation_coefficient_at_zero_hopping (Ws : ℝ) (hWs : 0 < Ws) (hne : (√(Ws * (Ws + 4 * 0))) ^ 4 ≠ 0) :
    (Ws + 2 * 0) / (√(Ws * (Ws + 4 * 0))) ^ 4 = 1 / Ws ^ 3 := by
  grind

end LagrangeInversionOfTheLevelShift
